import Mathlib

/-!
# Scales of the ion–atom polarization potential and the centrifugal barrier

A point-charge ion collides nonrelativistically with an isotropically polarizable neutral atom. Outside a core they interact through the polarization potential −C₄/r⁴, where r is their distance. C4s is the positive coefficient C₄, which includes the factor 1/2 of the induction energy; mr is the reduced mass μ, and the real variable hb is ħ. The length Rsym is defined as R* = √(2μC₄)/ħ, the energy Esym as E* = ħ²/(2μR*²), and x = r/R* is the scaled distance. L stands for l(l+1) in partial wave l, whose effective potential is ħ²L/(2μr²) − C₄/r⁴; here L is any positive real number. In the classical description, En is the collision energy E, b is the impact parameter, and the effective potential is Eb²/r² − C₄/r⁴. All these quantities are positive.
-/

open Real

namespace ScalesOfTheIonAtomPolarization

/-- The energy scale E* equals C₄/R*⁴, the magnitude of the polarization potential at the distance R*. -/
theorem energy_scale_eq_potential_magnitude_at_length_scale (C4s mr hb Rsym Esym : ℝ) (hC4s : 0 < C4s) (hmr : 0 < mr) (hhb : 0 < hb)
    (eRsym : Rsym = √(2 * mr * C4s) / hb) (eEsym : Esym = hb ^ 2 / (2 * mr * Rsym ^ 2)) :
    Esym = C4s / Rsym ^ 4 := by
  subst eEsym eRsym
  grind

/-- For L > 0, the effective potential ħ²L/(2μr²) − C₄/r⁴ at r = R*x, divided by E*, equals L/x² − 1/x⁴, which contains neither μ nor C₄. -/
theorem effective_potential_in_scaled_units (x C4s mr hb L Rsym Esym : ℝ) (hx : 0 < x) (hC4s : 0 < C4s) (hmr : 0 < mr) (hhb : 0 < hb)
    (hL : 0 < L) (eRsym : Rsym = √(2 * mr * C4s) / hb)
    (eEsym : Esym = hb ^ 2 / (2 * mr * Rsym ^ 2)) :
    (hb ^ 2 * L / (2 * mr * (Rsym * x) ^ 2) - C4s / (Rsym * x) ^ 4) / Esym = L / x ^ 2 - 1 / x ^ 4 := by
  subst eEsym eRsym
  field_simp
  rw [Real.sq_sqrt (by positivity)]
  ring

/-- At r = √(2C₄/(Eb²)), the classical centrifugal term Eb²/r² and the magnitude C₄/r⁴ of the polarization potential have equal derivatives with respect to r. -/
theorem centrifugal_and_polarization_forces_balance (C4s En b : ℝ) (hC4s : 0 < C4s) (hEn : 0 < En) (hb : 0 < b) :
    deriv (fun r ↦ En * b ^ 2 / r ^ 2) (√(2 * C4s / (En * b ^ 2))) = deriv (fun r ↦ C4s / r ^ 4) (√(2 * C4s / (En * b ^ 2))) := by
  have hder1 : HasDerivAt (fun r ↦ En * b ^ 2 / r ^ 2) _ (√(2 * C4s / (En * b ^ 2))) :=
    (hasDerivAt_const _ (En * b ^ 2)).fun_div ((hasDerivAt_id' _).fun_pow 2) (by positivity)
  have hder2 : HasDerivAt (fun r ↦ C4s / r ^ 4) _ (√(2 * C4s / (En * b ^ 2))) :=
    (hasDerivAt_const _ C4s).fun_div ((hasDerivAt_id' _).fun_pow 4) (by positivity)
  rw [hder1.deriv, hder2.deriv]
  grind

end ScalesOfTheIonAtomPolarization
